import Mathlib

/-!
# Nucleation barrier of a pressurised void at a bonded interface

Two thick wafers of the same isotropic, linear elastic solid are bonded along a plane. A penny-shaped void of radius a in this plane holds gas at constant excess pressure p over ambient. W is the work of adhesion per unit area, and Ep = E/(1 − ν²) is the plane-strain modulus, with Young's modulus E and Poisson ratio ν; p, Ep and W are positive.

The following results are taken as given. The void's free energy, measured from the intact interface, is Ω(a) = πa²W − 8p²a³/(3Ep). Its maximum, the nucleation barrier, lies at the critical radius ac = π·Ep·W/(4p²). The full opening between the faces at the void's centre is 8pa/(π·Ep). The symbol y is the ratio of a void's radius to ac. The theorems are algebraic identities that follow by inserting the formula for ac.
-/

open Real

namespace NucleationBarrierOfAPressurisedVoid

/-- The free energy at the critical radius is Ω(ac) = π·ac²·W/3, one third of the work of adhesion over the area of the critical void. -/
theorem barrier_eq_third_of_adhesion_work (p Ep W ac : ℝ) (hp : 0 < p) (hEp : 0 < Ep) (hW : 0 < W)
    (eac : ac = π * Ep * W / (4 * p ^ 2)) :
    π * ac ^ 2 * W - 8 * p ^ 2 * ac ^ 3 / (3 * Ep) = π * ac ^ 2 * W / 3 := by
  subst eac
  field_simp
  ring

/-- The free energy at the critical radius is Ω(ac) = π³·Ep²·W³/(48p⁴). -/
theorem barrier_in_terms_of_modulus_adhesion_and_pressure (p Ep W ac : ℝ) (hp : 0 < p) (hEp : 0 < Ep) (hW : 0 < W)
    (eac : ac = π * Ep * W / (4 * p ^ 2)) :
    π * ac ^ 2 * W - 8 * p ^ 2 * ac ^ 3 / (3 * Ep) = π ^ 3 * Ep ^ 2 * W ^ 3 / (48 * p ^ 4) := by
  subst eac
  field_simp
  ring

/-- For y > 0, the free energies of the critical void and of a void of radius y·ac differ by Ω(ac) − Ω(y·ac) = (π·ac²·W/3)(1 − y)²(1 + 2y). For y ≤ 1, this is the barrier left for an existing void of that radius. -/
theorem remaining_barrier_of_existing_void (p Ep W y ac : ℝ) (hp : 0 < p) (hEp : 0 < Ep) (hW : 0 < W) (hy : 0 < y)
    (eac : ac = π * Ep * W / (4 * p ^ 2)) :
    π * ac ^ 2 * W - 8 * p ^ 2 * ac ^ 3 / (3 * Ep) - (π * (y * ac) ^ 2 * W - 8 * p ^ 2 * (y * ac) ^ 3 / (3 * Ep)) = π * ac ^ 2 * W / 3 * (1 - y) ^ 2 * (1 + 2 * y) := by
  subst eac
  field_simp
  ring

/-- The full opening at the centre of the critical void, 8p·ac/(π·Ep), equals 2W/p, independent of the modulus Ep. -/
theorem central_opening_of_critical_void (p Ep W ac : ℝ) (hp : 0 < p) (hEp : 0 < Ep) (hW : 0 < W)
    (eac : ac = π * Ep * W / (4 * p ^ 2)) :
    8 * p * ac / (π * Ep) = 2 * W / p := by
  subst eac
  field_simp
  ring

end NucleationBarrierOfAPressurisedVoid
